import Mathlib

/-!
# Decay rate of a step under a rough polishing pad

A film of one material has flat raised surfaces a step height h above flat floors. A hard, rough pad slides over it at constant speed v under constant nominal pressure p. The pad's reference plane stays flat, and its independently deforming summits carry the whole load. Their heights are distributed exponentially with decay length s. Material is removed at the Preston coefficient K times local pressure times v.

In the theorems, r is the area fraction of the raised surfaces, and x = h/s is the step height in units of the decay length. The function (1 − exp(−x)) / (r + (1 − r) exp(−x)) is the scaled decay rate of the step, −dx/dτ, where τ = Kpvt/s is the scaled time and t the polishing time.
-/

open Real

namespace DecayRateOfAStepUnder

/-- For a step of scaled height x > 0, the derivative of the scaled decay rate with respect to x is exp(−x) / (r + (1 − r) exp(−x))². -/
theorem deriv_scaled_decay_rate (x r : ℝ) (hx : 0 < x) (hr : 0 < r) (hne : r + (1 - r) * exp (-x) ≠ 0)
    (hne1 : (r + (1 - r) * exp (-x)) ^ 2 ≠ 0) :
    deriv (fun x ↦ (1 - exp (-x)) / (r + (1 - r) * exp (-x))) x = exp (-x) / (r + (1 - r) * exp (-x)) ^ 2 := by
  have hder : HasDerivAt (fun x ↦ (1 - exp (-x)) / (r + (1 - r) * exp (-x))) _ x :=
    ((hasDerivAt_id' _).fun_neg.exp.const_sub 1).fun_div (((hasDerivAt_id' _).fun_neg.exp.const_mul (1 - r)).const_add r) hne
  rw [hder.deriv]
  ring

/-- At zero step height, the derivative of the scaled decay rate with respect to x is 1, whatever the area fraction r > 0 of the raised surfaces. -/
theorem deriv_scaled_decay_rate_at_zero_step (r : ℝ) (hr : 0 < r) (hne : r + (1 - r) * exp (-0) ≠ 0) :
    deriv (fun x ↦ (1 - exp (-x)) / (r + (1 - r) * exp (-x))) 0 = 1 := by
  have hder : HasDerivAt (fun x ↦ (1 - exp (-x)) / (r + (1 - r) * exp (-x))) _ 0 :=
    ((hasDerivAt_id' _).fun_neg.exp.const_sub 1).fun_div (((hasDerivAt_id' _).fun_neg.exp.const_mul (1 - r)).const_add r) (by positivity)
  rw [hder.deriv]
  norm_num

end DecayRateOfAStepUnder
